import Mathlib

/-!
# Crystallisation of an amorphous layer between two identical neighbours

A flat amorphous layer of thickness d lies between two identical, unchanging neighbours. It can crystallise at fixed temperature, pressure, composition and density. Gibbs free energy is counted as bulk plus interface terms; strain, grain boundaries, edge energies and the outer rim are neglected.

fA and fC are the bulk free energies per volume of the amorphous and crystalline phases, and uA and uC are the free energies per area of their interfaces with a neighbour. q = fA − fC is the free energy released per volume, and w = uC − uA is the interface difference, taken as positive. b is the free energy per area of an interface between crystalline and amorphous material inside the layer. x is the thickness of a flat crystalline sheet in a partly crystalline layer, and r is the radius of a cylindrical crystalline grain extending through the whole layer thickness.
-/

open Real

namespace CrystallisationOfAnAmorphousLayerBetween

/-- The free energy per area of the completely crystalline layer minus that of the amorphous layer equals −(fA − fC)(d − d*), where d* = 2(uC − uA)/(fA − fC). -/
theorem crystallisation_free_energy_eq_neg_release_mul_excess_thickness (uC uA fA fC d : ℝ) (huC : 0 < uC) (huA : 0 < uA) (hfA : 0 < fA) (hfC : 0 < fC)
    (hd : 0 < d) (hne : fA - fC ≠ 0) :
    fC * d + 2 * uC - (fA * d + 2 * uA) = (-(fA - fC)) * (d - 2 * (uC - uA) / (fA - fC)) := by
  field_simp
  ring

/-- The free energy per area of the completely crystalline layer minus that of a layer with one crystalline sheet in its interior equals 2(w − b) − q(d − x). -/
theorem full_crystallisation_sub_interior_sheet (d x w q b : ℝ) (hd : 0 < d) (hx : 0 < x) (hw : 0 < w) (hq : 0 < q) (hb : 0 < b) :
    2 * w - q * d - (2 * b - q * x) = 2 * (w - b) - q * (d - x) := by
  ring

/-- The free energy per area of the completely crystalline layer minus that of a layer with one crystalline sheet touching one neighbour equals (w − b) − q(d − x). -/
theorem full_crystallisation_sub_sheet_touching_neighbour (d x w q b : ℝ) (hd : 0 < d) (hx : 0 < x) (hw : 0 < w) (hq : 0 < q) (hb : 0 < b) :
    2 * w - q * d - (w + b - q * x) = w - b - q * (d - x) := by
  ring

/-- For d ≠ d*, with d* = 2w/q, the derivative with respect to r of the free energy change on forming the cylindrical grain is 2πq(d − d*)(r_m − r), where r_m = bd/(q(d − d*)). -/
theorem deriv_grain_free_energy_wrt_radius (d r w q b : ℝ) (hd : 0 < d) (hr : 0 < r) (hw : 0 < w) (hq : 0 < q) (hb : 0 < b)
    (hne : q * (d - 2 * w / q) ≠ 0) :
    deriv (fun r ↦ π * r ^ 2 * (2 * w - q * d) + 2 * π * r * d * b) r = 2 * π * q * (d - 2 * w / q) * (b * d / (q * (d - 2 * w / q)) - r) := by
  have hder : HasDerivAt (fun r ↦ π * r ^ 2 * (2 * w - q * d) + 2 * π * r * d * b) _ r :=
    ((((hasDerivAt_id' _).fun_pow 2).const_mul π).mul_const (2 * w - q * d)).fun_add ((((hasDerivAt_id' _).const_mul (2 * π)).mul_const d).mul_const b)
  rw [hder.deriv]
  grind

end CrystallisationOfAnAmorphousLayerBetween
